import Mathlib

/-!
# Perdew–Zunger matching of the correlation energy at r_s = 1

The Perdew–Zunger form models the correlation energy per electron of the uniform, spin-unpolarised electron gas at zero temperature, in Hartree atomic units. The variable r is the density parameter r_s, the radius of a sphere holding one electron on average. Two branches are joined at r = 1. For r < 1 (high density) the energy is a·log r + b + C·r·log r + D·r, where log is the natural logarithm. For r ≥ 1 (low density) it is g/(1 + u·√r + w·r). The parameters a, b, g, u and w (conventionally A, B, γ, b₁ and b₂) are given, with u > 0 and w > 0. In the theorems, C and D are written out as their matched values: D = g/(1 + u + w) − b and C = −g·(u/2 + w)/(1 + u + w)² − a − D.
-/

open Real

namespace PerdewZungerMatchingOfTheCorrelation

/-- With the matched coefficients C and D, the high-density and low-density branches of the correlation energy per electron take the same value at r = 1. -/
theorem matched_branches_have_equal_value_at_junction (u w g a b : ℝ) (hu : 0 < u) (hw : 0 < w) :
    a * log 1 + b + ((-g) * (u / 2 + w) / (1 + u + w) ^ 2 - a - (g / (1 + u + w) - b)) * 1 * log 1 + (g / (1 + u + w) - b) * 1 = g / (1 + u * √1 + w * 1) := by
  norm_num

/-- With the matched coefficients C and D, the high-density and low-density branches of the correlation energy per electron have the same derivative with respect to the density parameter r at r = 1. -/
theorem matched_branches_have_equal_slope_at_junction (u w g a b : ℝ) (hu : 0 < u) (hw : 0 < w) :
    deriv (fun r ↦ a * log r + b + ((-g) * (u / 2 + w) / (1 + u + w) ^ 2 - a - (g / (1 + u + w) - b)) * r * log r + (g / (1 + u + w) - b) * r) 1 = deriv (fun r ↦ g / (1 + u * √r + w * r)) 1 := by
  have hder1 : HasDerivAt (fun r ↦ a * log r + b + ((-g) * (u / 2 + w) / (1 + u + w) ^ 2 - a - (g / (1 + u + w) - b)) * r * log r + (g / (1 + u + w) - b) * r) _ 1 :=
    (((((hasDerivAt_id' _).log (by positivity)).const_mul a).add_const b).fun_add (((hasDerivAt_id' _).const_mul ((-g) * (u / 2 + w) / (1 + u + w) ^ 2 - a - (g / (1 + u + w) - b))).fun_mul ((hasDerivAt_id' _).log (by positivity)))).fun_add ((hasDerivAt_id' _).const_mul (g / (1 + u + w) - b))
  have hder2 : HasDerivAt (fun r ↦ g / (1 + u * √r + w * r)) _ 1 :=
    (hasDerivAt_const _ g).fun_div (((((hasDerivAt_id' _).sqrt (by positivity)).const_mul u).const_add 1).fun_add ((hasDerivAt_id' _).const_mul w)) (by positivity)
  rw [hder1.deriv, hder2.deriv]
  simp
  ring

end PerdewZungerMatchingOfTheCorrelation
